import Mathlib

/-!
# Yukawa potential slope and the configurational temperature of harmonic oscillators

The configurational temperature of a classical system, times Boltzmann's constant, is the mean squared force divided by the mean Laplacian of the potential energy. Two steps from its treatment appear here.

The first concerns a pair of particles at distance r with the Yukawa potential energy ur = A0·exp(−r/l0)/r, where A0 is the amplitude and l0 the screening length.

The second concerns harmonic oscillators with n position coordinates, each with force constant k1, at fixed total energy En. Taken as given are the Laplacian n·k1 of the potential energy, the mean k1·En of the squared force summed over all coordinates, and a density of states proportional to En^(n−1). Its logarithm is (n − 1)·log En up to a constant, and the derivative of this logarithm with respect to En is the inverse microcanonical temperature 1/(k_B·T).
-/

open Real

namespace YukawaPotentialSlopeAndTheConfigurational

/-- The derivative of the Yukawa potential energy with respect to the distance r is −ur·(1/r + 1/l0). -/
theorem deriv_yukawa_potential (A0 l0 r ur : ℝ) (hA0 : 0 < A0) (hl0 : 0 < l0) (hr : 0 < r)
    (eur : ur = A0 * exp ((-r) / l0) / r) :
    deriv (fun r ↦ A0 * exp ((-r) / l0) / r) r = (-ur) * (1 / r + 1 / l0) := by
  subst eur
  have hder : HasDerivAt (fun r ↦ A0 * exp ((-r) / l0) / r) _ r :=
    (((hasDerivAt_id' _).fun_neg.div_const l0).exp.const_mul A0).fun_div (hasDerivAt_id' _) (by positivity)
  rw [hder.deriv]
  field_simp
  ring

/-- For the harmonic oscillators, the Laplacian of the potential energy divided by the mean squared force equals the inverse microcanonical temperature plus the energy derivative of the logarithm of the mean squared force. -/
theorem oscillator_laplacian_force_ratio_eq_sum_of_log_derivs (En n k1 : ℝ) (hEn : 0 < En) (hn : 0 < n) (hk1 : 0 < k1) :
    n * k1 / (k1 * En) = deriv (fun En ↦ (n - 1) * log En) En + deriv (fun En ↦ log (k1 * En)) En := by
  have hder1 : HasDerivAt (fun En ↦ (n - 1) * log En) _ En :=
    ((hasDerivAt_id' _).log (by positivity)).const_mul (n - 1)
  have hder2 : HasDerivAt (fun En ↦ log (k1 * En)) _ En :=
    ((hasDerivAt_id' _).const_mul k1).log (by positivity)
  rw [hder1.deriv, hder2.deriv]
  field_simp
  ring

end YukawaPotentialSlopeAndTheConfigurational
